import Mathlib

/-!
# Width of the stability window of M₂X between M and MX

Pure stoichiometric solids M, M₂X and MX equilibrate with a gas fixing the activity a of X. Tt is the temperature, Rg the gas constant and ga the molar Gibbs energy of formation of MX. The reaction M + MX → M₂X has Gibbs energy ΔG = dHs − Tt·dSs, with constant positive enthalpy dHs and entropy dSs. M₂X is stable for ln a between (ga + ΔG)/(Rg·Tt) and (ga − ΔG)/(Rg·Tt). This window, of width w = −2ΔG/(Rg·Tt), opens above T* = dHs/dSs. Define sa = dSs/Rg, th = Tt/T* and e = th − 1. When a constant reaction heat capacity ka·Rg is included, dHs and dSs denote the values at T*; the enthalpy gains ka·Rg·(Tt − T*) and the entropy ka·Rg·ln th. In the theorems, log is the natural logarithm.
-/

open Real

namespace WidthOfTheStabilityWindowOf

/-- For constant reaction enthalpy and entropy, the upper edge of the window in ln a minus the lower edge equals 2·dSs·(Tt − T*)/(Rg·Tt), with T* = dHs/dSs, whatever the value of ga. -/
theorem window_width_in_log_activity (ga Rg Tt dHs dSs : ℝ) (hRg : 0 < Rg) (hTt : 0 < Tt) (hdHs : 0 < dHs) (hdSs : 0 < dSs) :
    (ga - (dHs - Tt * dSs) - (ga + (dHs - Tt * dSs))) / (Rg * Tt) = 2 * dSs * (Tt - dHs / dSs) / (Rg * Tt) := by
  field_simp
  ring

/-- At th = 2, twice the threshold temperature T*, the width w = 2·sa·(1 − 1/th) for zero reaction heat capacity equals sa. -/
theorem window_width_at_twice_threshold_temperature (sa : ℝ) (hsa : 0 < sa) :
    2 * sa * (1 - 1 / 2) = sa := by
  ring

/-- With a constant reaction heat capacity, the width −2ΔG/(Rg·Tt), written in reduced variables, splits into the entropy term 2·sa·(1 − 1/th) and the heat capacity term 2·ka·(ln th − 1 + 1/th). -/
theorem window_width_with_constant_heat_capacity (ka sa th : ℝ) (hsa : 0 < sa) (hth : 0 < th) :
    (-2) * (sa + ka * (th - 1) - th * (sa + ka * log th)) / th = 2 * sa * (1 - 1 / th) + 2 * ka * (log th - 1 + 1 / th) := by
  field_simp
  ring

/-- For th = 1 + e above threshold, the coefficient of 2·ka in the width divided by the coefficient of 2·sa equals f(e) = (1 + e)·ln(1 + e)/e − 1. -/
theorem heat_capacity_to_entropy_term_ratio (e : ℝ) (he : 0 < e) (hne : 1 - 1 / (1 + e) ≠ 0) :
    (log (1 + e) - 1 + 1 / (1 + e)) / (1 - 1 / (1 + e)) = (1 + e) * log (1 + e) / e - 1 := by
  grind

/-- For e > 0, the ratio f(e) = (1 + e)·ln(1 + e)/e − 1 has the derivative (e − ln(1 + e))/e² with respect to the reduced excess temperature e. -/
theorem derivative_of_term_ratio (e : ℝ) (he : 0 < e) :
    deriv (fun e ↦ (1 + e) * log (1 + e) / e - 1) e = (e - log (1 + e)) / e ^ 2 := by
  have hder : HasDerivAt (fun e ↦ (1 + e) * log (1 + e) / e - 1) _ e :=
    ((((hasDerivAt_id' _).const_add 1).fun_mul (((hasDerivAt_id' _).const_add 1).log (by positivity))).fun_div (hasDerivAt_id' _) (by positivity)).sub_const 1
  rw [hder.deriv]
  field_simp
  ring

end WidthOfTheStabilityWindowOf
